import Mathlib

/-!
# Boundary conditions for the gas pressure in a duct with pumping walls

Carbon monoxide enters a duct whose wall is coated with a getter and whose far end is closed. In the steady state, the throughput along the duct is proportional to the negative pressure gradient, and the capture by the wall is proportional to the local pressure. The position xx runs from the inlet, xx = 0, to the closed end, xx = LL, so LL is the length of the duct. The constant ss is the wall pumping speed per unit length, and cc is the conductance of a piece of duct without wall pumping, multiplied by the length of that piece. The attenuation length is √(cc/ss), and √(ss/cc) is its reciprocal. The partial pressure at xx, divided by the partial pressure at the inlet, is cosh((LL − xx)·√(ss/cc)) / cosh(LL·√(ss/cc)).
-/

open Real

namespace BoundaryConditionsForTheGasPressure

/-- The derivative of the pressure ratio with respect to the position xx is zero at the closed end, xx = LL. -/
theorem pressure_gradient_zero_at_closed_end (LL ss cc : ℝ) (hLL : 0 < LL) (hss : 0 < ss) (hcc : 0 < cc) :
    deriv (fun xx ↦ cosh ((LL - xx) * √(ss / cc)) / cosh (LL * √(ss / cc))) LL = 0 := by
  have hder : HasDerivAt (fun xx ↦ cosh ((LL - xx) * √(ss / cc)) / cosh (LL * √(ss / cc))) _ LL :=
    (((hasDerivAt_id' _).const_sub LL).mul_const (√(ss / cc))).cosh.div_const (cosh (LL * √(ss / cc)))
  rw [hder.deriv]
  norm_num

/-- At the inlet, xx = 0, the expression for the pressure ratio equals 1. -/
theorem pressure_ratio_one_at_inlet (LL ss cc : ℝ) (hLL : 0 < LL) (hss : 0 < ss) (hcc : 0 < cc) :
    cosh ((LL - 0) * √(ss / cc)) / cosh (LL * √(ss / cc)) = 1 := by
  field_simp
  ring

end BoundaryConditionsForTheGasPressure
